import Mathlib

/-!
# Low-Mach-number expansion of a heated ideal gas and a one-cell model of a pumped tube

An ideal gas at low Mach number has heat-capacity ratio gs = 1 + a, specific gas constant Rg, constant isobaric specific heat cps, temperature Tg, density rhog, uniform pressure pg with time derivative pdot, and conductive heating rate per volume Qg. Energy and mass conservation are taken as rhog·cps·DTg/Dt = Qg + pdot and ∇·u = (DTg/Dt)/Tg − pdot/pg, with velocity u and material derivative D/Dt. Lg and Ug are the flow's length and speed scales; vis is the dynamic viscosity.

In a one-cell model, gas in a pumped tube has uniform temperature Ts at time t, initially Ta. Its pressure falls as exp(−t/ta), and a wall at temperature Tb heats it with time constant tb. The temperature's relaxation rate is ks = 1/tb + (gs − 1)/(gs·ta), and its limiting value is Tis = Tb/(ks·tb).
-/

open Real

namespace LowMachNumberExpansionOfA

/-- For an ideal gas, the velocity divergence given by the energy and mass balances, (Qg + pdot)/(rhog·cps·Tg) − pdot/pg, equals ((gs − 1)·Qg − pdot)/(gs·pg). -/
theorem divergence_from_heating_and_pressure_change (a Rg Tg pg Qg pdot gs cps rhog : ℝ) (ha : 0 < a) (hRg : 0 < Rg) (hTg : 0 < Tg)
    (hpg : 0 < pg) (egs : gs = 1 + a) (ecps : cps = gs * Rg / a)
    (erhog : rhog = pg / (Rg * Tg)) :
    (Qg + pdot) / (rhog * cps * Tg) - pdot / pg = ((gs - 1) * Qg - pdot) / (gs * pg) := by
  subst erhog ecps egs
  field_simp
  ring

/-- The ratio of the viscous dissipation scale vis·Ug²/Lg² to the enthalpy advection scale rhog·cps·Tg·Ug/Lg equals (gs − 1)·Ma²/Re, where Ma² = rhog·Ug²/(gs·pg) is the squared Mach number and Re = rhog·Ug·Lg/vis is the Reynolds number. -/
theorem dissipation_to_advection_scale_ratio (a Rg Tg pg Lg Ug vis gs cps rhog : ℝ) (ha : 0 < a) (hRg : 0 < Rg) (hTg : 0 < Tg)
    (hpg : 0 < pg) (hLg : 0 < Lg) (hUg : 0 < Ug) (hvis : 0 < vis) (egs : gs = 1 + a)
    (ecps : cps = gs * Rg / a) (erhog : rhog = pg / (Rg * Tg)) :
    vis * Ug ^ 2 / Lg ^ 2 / (rhog * cps * Tg * Ug / Lg) = (gs - 1) * (rhog * Ug ^ 2 / (gs * pg)) / (rhog * Ug * Lg / vis) := by
  subst erhog ecps egs
  field_simp
  ring

/-- For t > 0, the temperature Ts = Tis + (Ta − Tis)·exp(−ks·t) satisfies the one-cell energy balance dTs/dt = (Tb − Ts)/tb − (gs − 1)·Ts/(gs·ta). -/
theorem cell_temperature_satisfies_energy_balance (a Ta Tb ta tb t gs ks Tis Ts : ℝ) (ha : 0 < a) (hTa : 0 < Ta) (hTb : 0 < Tb)
    (hta : 0 < ta) (htb : 0 < tb) (ht : 0 < t) (hne : ks * tb ≠ 0)
    (hne1 : (1 / tb + (1 + a - 1) / ((1 + a) * ta)) * tb ≠ 0) (egs : gs = 1 + a)
    (eks : ks = 1 / tb + (gs - 1) / (gs * ta)) (eTis : Tis = Tb / (ks * tb))
    (eTs : Ts = Tis + (Ta - Tis) * exp ((-ks) * t)) :
    deriv (fun t ↦ Tb / ((1 / tb + (1 + a - 1) / ((1 + a) * ta)) * tb) + (Ta - Tb / ((1 / tb + (1 + a - 1) / ((1 + a) * ta)) * tb)) * exp ((-(1 / tb + (1 + a - 1) / ((1 + a) * ta))) * t)) t = (Tb - Ts) / tb - (gs - 1) * Ts / (gs * ta) := by
  subst eTs eTis eks egs
  have hder : HasDerivAt (fun t ↦ Tb / ((1 / tb + (1 + a - 1) / ((1 + a) * ta)) * tb) + (Ta - Tb / ((1 / tb + (1 + a - 1) / ((1 + a) * ta)) * tb)) * exp ((-(1 / tb + (1 + a - 1) / ((1 + a) * ta))) * t)) _ t :=
    (((hasDerivAt_id' _).const_mul (-(1 / tb + (1 + a - 1) / ((1 + a) * ta)))).exp.const_mul (Ta - Tb / ((1 / tb + (1 + a - 1) / ((1 + a) * ta)) * tb))).const_add (Tb / ((1 / tb + (1 + a - 1) / ((1 + a) * ta)) * tb))
  rw [hder.deriv]
  grind

/-- At t = 0, the temperature Tis + (Ta − Tis)·exp(−ks·t) equals the initial temperature Ta. -/
theorem cell_temperature_initial_value (a Ta Tb ta tb : ℝ) (ha : 0 < a) (hTa : 0 < Ta) (hTb : 0 < Tb) (hta : 0 < ta)
    (htb : 0 < tb) (hne : (1 / tb + (1 + a - 1) / ((1 + a) * ta)) * tb ≠ 0) :
    Tb / ((1 / tb + (1 + a - 1) / ((1 + a) * ta)) * tb) + (Ta - Tb / ((1 / tb + (1 + a - 1) / ((1 + a) * ta)) * tb)) * exp ((-(1 / tb + (1 + a - 1) / ((1 + a) * ta))) * 0) = Ta := by
  norm_num

/-- At the limiting temperature Tis, the wall-heating term of the expansion rate, (Tb − Tis)/(tb·Tis), is the fraction (gs − 1)/gs of the pressure decay rate 1/ta. -/
theorem wall_heating_fraction_at_limiting_temperature (a Tb ta tb gs ks Tis : ℝ) (ha : 0 < a) (hTb : 0 < Tb) (hta : 0 < ta) (htb : 0 < tb)
    (hne : ks * tb ≠ 0) (hne1 : tb * Tis ≠ 0) (egs : gs = 1 + a)
    (eks : ks = 1 / tb + (gs - 1) / (gs * ta)) (eTis : Tis = Tb / (ks * tb)) :
    ta * (Tb - Tis) / (tb * Tis) = (gs - 1) / gs := by
  subst eTis eks egs
  grind

end LowMachNumberExpansionOfA
